import Mathlib

/-!
# Intracule, extracule and energy of a 1s² electron pair

Two electrons of opposite spin occupy a 1s orbital ∝ exp(−ζr) around a fixed point nucleus of charge Z (nonrelativistic, atomic units). The intracule I(u) is the probability density of their separation vector, of length u. The extracule E(R) is that of their midpoint, at distance R from the nucleus. The radial distributions are P(u) = 4πu²I(u) and D(R) = 4πR²E(R).

In the theorems, z is the orbital exponent ζ, x = ζu, y = ζR, f = 8πI/ζ³ is the scaled intracule, and ext = E/ζ³ is the scaled extracule.

Taken as given are f(x) = exp(−2x)(1 + 2x + 4x²/3), the relation E(R) = 8I(2R) for an even orbital density, which makes ext = f(2y)/π, and the pair energy W(ζ) = ζ² − 2Zζ + 5ζ/8 (kinetic energy, nuclear attraction, electron repulsion).
-/

open Real

namespace IntraculeExtraculeAndEnergyOfA

/-- Multiplying the intracule ζ³f(ζu)/(8π) by 4πu² gives the radial distribution of the electron separation, P(u) = (ζ³/6)u² exp(−2ζu)(3 + 6ζu + 4ζ²u²). -/
theorem radial_intracule_closed_form (z u : ℝ) (hz : 0 < z) (hu : 0 < u) :
    4 * π * u ^ 2 * z ^ 3 / (8 * π) * (exp ((-2) * (z * u)) * (1 + 2 * (z * u) + 4 * (z * u) ^ 2 / 3)) = z ^ 3 / 6 * u ^ 2 * exp ((-2) * z * u) * (3 + 6 * z * u + 4 * z ^ 2 * u ^ 2) := by
  field_simp
  ring

/-- For x > 0, the scaled intracule equals (4/3)x² exp(−2x) times the factor 1 + 3/(2x) + 3/(4x²). -/
theorem intracule_in_falling_powers (x f : ℝ) (hx : 0 < x) (ef : f = exp ((-2) * x) * (1 + 2 * x + 4 * x ^ 2 / 3)) :
    f = 4 / 3 * x ^ 2 * exp ((-2) * x) * (1 + 3 / (2 * x) + 3 / (4 * x ^ 2)) := by
  subst ef
  field_simp
  ring

/-- Given ext = f(2y)/π, the scaled radial distribution of the midpoint, D/ζ = 4πy²·ext, equals twice the scaled radial distribution of the separation, P/ζ, at x = 2y. That is, D(R) = 2P(2R). -/
theorem radial_extracule_eq_twice_radial_intracule_at_double_distance (y ext : ℝ) (hy : 0 < y)
    (eext : ext = exp ((-2) * (2 * y)) * (1 + 2 * (2 * y) + 4 * (2 * y) ^ 2 / 3) / π) :
    4 * π * y ^ 2 * ext = 2 * ((2 * y) ^ 2 * exp ((-2) * (2 * y)) * (3 + 6 * (2 * y) + 4 * (2 * y) ^ 2) / 6) := by
  subst eext
  field_simp
  ring

/-- For y > 0, the scaled extracule ext = f(2y)/π equals (16/(3π))y² exp(−4y) times the factor 1 + 3/(4y) + 3/(16y²). -/
theorem extracule_in_falling_powers (y ext : ℝ) (hy : 0 < y)
    (eext : ext = exp ((-2) * (2 * y)) * (1 + 2 * (2 * y) + 4 * (2 * y) ^ 2 / 3) / π) :
    ext = 16 / (3 * π) * y ^ 2 * exp ((-4) * y) * (1 + 3 / (4 * y) + 3 / (16 * y ^ 2)) := by
  subst eext
  field_simp
  ring

/-- At ζ = Z − 5/16, the energy expression ζ² − 2Zζ + 5ζ/8 takes the value −(Z − 5/16)². -/
theorem pair_energy_at_screened_exponent (Z : ℝ) (hZ : 0 < Z) :
    (Z - 5 / 16) ^ 2 - 2 * Z * (Z - 5 / 16) + 5 * (Z - 5 / 16) / 8 = -(Z - 5 / 16) ^ 2 := by
  ring

end IntraculeExtraculeAndEnergyOfA
